import Mathlib

/-!
# Momentum adjustment in surface hopping and the nonadiabatic coupling at a model NaCl crossing

A hop between real adiabatic states changes the classical nuclear momenta by −gs times the nonadiabatic coupling vector. Three Cartesian components are taken: momenta p1, p2, p3, masses m1, m2, m3, coupling components d1 > 0, d2, d3. Tzero and Tg are the kinetic energies before and after; aq = Σdᵢ²/(2mᵢ), bq = Σpᵢdᵢ/mᵢ (velocity dotted with coupling vector), Kq = bq²/(4aq). q is the hop's electronic energy gain divided by Kq. An allowed upward hop has 0 < q ≤ 1, and gq is its energy-conserving gs of smaller modulus.

A two-state NaCl model has covalent energy 0, ionic energy U = dl − cq/r at internuclear distance r, and constant off-diagonal Hamiltonian element vv; dl is the asymptotic offset and cq = e²/(4πε₀). Its radial nonadiabatic coupling is taken as −vv·cq/(G²r²), with adiabatic gap G = √(U² + 4vv²).
-/

open Real

namespace MomentumAdjustmentInSurfaceHoppingAnd

/-- After the momenta change by −gs times the coupling vector, the nuclear kinetic energy is Tg = Tzero − bq·gs + aq·gs². -/
theorem kinetic_energy_after_impulse (p1 p2 p3 d2 d3 gs d1 m1 m2 m3 Tg Tzero aq bq : ℝ) (hd1 : 0 < d1) (hm1 : 0 < m1)
    (hm2 : 0 < m2) (hm3 : 0 < m3)
    (eTg : Tg = (p1 - gs * d1) ^ 2 / (2 * m1) + (p2 - gs * d2) ^ 2 / (2 * m2) + (p3 - gs * d3) ^ 2 / (2 * m3))
    (eTzero : Tzero = p1 ^ 2 / (2 * m1) + p2 ^ 2 / (2 * m2) + p3 ^ 2 / (2 * m3))
    (eaq : aq = d1 ^ 2 / (2 * m1) + d2 ^ 2 / (2 * m2) + d3 ^ 2 / (2 * m3))
    (ebq : bq = p1 * d1 / m1 + p2 * d2 / m2 + p3 * d3 / m3) :
    Tg = Tzero - bq * gs + aq * gs ^ 2 := by
  subst ebq eaq eTzero eTg
  ring

/-- The kinetic energy after the impulse equals the initial kinetic energy minus Kq, plus the square term aq·(gs − bq/(2aq))². -/
theorem kinetic_energy_after_impulse_as_completed_square (p1 p2 p3 d2 d3 gs d1 m1 m2 m3 aq bq Kq Tg Tzero : ℝ) (hd1 : 0 < d1) (hm1 : 0 < m1)
    (hm2 : 0 < m2) (hm3 : 0 < m3) (hne : 4 * aq ≠ 0) (hne1 : 2 * aq ≠ 0)
    (eaq : aq = d1 ^ 2 / (2 * m1) + d2 ^ 2 / (2 * m2) + d3 ^ 2 / (2 * m3))
    (ebq : bq = p1 * d1 / m1 + p2 * d2 / m2 + p3 * d3 / m3) (eKq : Kq = bq ^ 2 / (4 * aq))
    (eTg : Tg = (p1 - gs * d1) ^ 2 / (2 * m1) + (p2 - gs * d2) ^ 2 / (2 * m2) + (p3 - gs * d3) ^ 2 / (2 * m3))
    (eTzero : Tzero = p1 ^ 2 / (2 * m1) + p2 ^ 2 / (2 * m2) + p3 ^ 2 / (2 * m3)) :
    Tg = Tzero - Kq + aq * (gs - bq / (2 * aq)) ^ 2 := by
  subst eTzero eTg eKq ebq eaq
  field_simp
  ring

/-- After the momenta change by −gq times the coupling vector, with gq = (bq/(2aq))·(1 − √(1 − q)) and q > 0, the dot product of the nuclear velocity with the coupling vector is bq·√(1 − q). -/
theorem velocity_dot_coupling_after_upward_hop (p1 p2 p3 d2 d3 d1 m1 m2 m3 q bq aq gq : ℝ) (hd1 : 0 < d1) (hm1 : 0 < m1) (hm2 : 0 < m2)
    (hm3 : 0 < m3) (hq : 0 < q) (hne : 2 * aq ≠ 0)
    (ebq : bq = p1 * d1 / m1 + p2 * d2 / m2 + p3 * d3 / m3)
    (eaq : aq = d1 ^ 2 / (2 * m1) + d2 ^ 2 / (2 * m2) + d3 ^ 2 / (2 * m3))
    (egq : gq = bq / (2 * aq) * (1 - √(1 - q))) :
    (p1 - gq * d1) * d1 / m1 + (p2 - gq * d2) * d2 / m2 + (p3 - gq * d3) * d3 / m3 = bq * √(1 - q) := by
  subst egq eaq ebq
  field_simp
  ring

/-- At the distance r = cq/dl, where the ionic and covalent energies of the NaCl model cross, the radial coupling −vv·cq/(G²r²) equals −dl²/(4·vv·cq), for positive dl, vv and cq. -/
theorem radial_coupling_at_ionic_covalent_crossing (dl vv cq : ℝ) (hdl : 0 < dl) (hvv : 0 < vv) (hcq : 0 < cq)
    (hne : (√((dl - cq / (cq / dl)) ^ 2 + 4 * vv ^ 2)) ^ 2 * (cq / dl) ^ 2 ≠ 0) :
    (-vv) * cq / ((√((dl - cq / (cq / dl)) ^ 2 + 4 * vv ^ 2)) ^ 2 * (cq / dl) ^ 2) = (-dl ^ 2) / (4 * vv * cq) := by
  field_simp
  rw [Real.sq_sqrt (by positivity)]
  ring

end MomentumAdjustmentInSurfaceHoppingAnd
